import Mathlib

/-!
# Spin 1/2 in a resonant rotating field: the x and y components of the precession equation

A spin 1/2 without relaxation has density matrix ρ = (1 + r·σ)/2 and Hamiltonian H = (ħ/2) Ω·σ, so its Bloch vector r precesses according to dr/dt = Ω × r. A static field of magnitude B₀ along the z axis and a field of magnitude B₁ rotating in the xy plane at the Larmor frequency give Ω = (w1 sin(w0 t), −w1 cos(w0 t), w0). Here t is time, w0 = |g|μ_B B₀/ħ is the Larmor angular frequency and w1 = |g|μ_B B₁/ħ is the Rabi angular frequency, with g-factor g and Bohr magneton μ_B. The spin starts along x with polarization p. The trajectory considered has components rx = p cos(w1 t) cos(w0 t), ry = p cos(w1 t) sin(w0 t) and rz = p sin(w1 t). The quantities t, w0, w1 and p are taken to be positive.
-/

open Real

namespace SpinInAResonantRotatingField

/-- The time derivative of rx = p cos(w1 t) cos(w0 t) equals −w1 cos(w0 t) rz − w0 ry, the x component of Ω × r. -/
theorem bloch_vector_satisfies_precession_x_component (t w0 w1 p ry rz : ℝ) (ht : 0 < t) (hw0 : 0 < w0) (hw1 : 0 < w1) (hp : 0 < p)
    (ery : ry = p * cos (w1 * t) * sin (w0 * t)) (erz : rz = p * sin (w1 * t)) :
    deriv (fun t ↦ p * cos (w1 * t) * cos (w0 * t)) t = (-w1) * cos (w0 * t) * rz - w0 * ry := by
  subst erz ery
  have hder : HasDerivAt (fun t ↦ p * cos (w1 * t) * cos (w0 * t)) _ t :=
    (((hasDerivAt_id' _).const_mul w1).cos.const_mul p).fun_mul ((hasDerivAt_id' _).const_mul w0).cos
  rw [hder.deriv]
  ring

/-- The time derivative of ry = p cos(w1 t) sin(w0 t) equals w0 rx − w1 sin(w0 t) rz, the y component of Ω × r. -/
theorem bloch_vector_satisfies_precession_y_component (t w0 w1 p rx rz : ℝ) (ht : 0 < t) (hw0 : 0 < w0) (hw1 : 0 < w1) (hp : 0 < p)
    (erx : rx = p * cos (w1 * t) * cos (w0 * t)) (erz : rz = p * sin (w1 * t)) :
    deriv (fun t ↦ p * cos (w1 * t) * sin (w0 * t)) t = w0 * rx - w1 * sin (w0 * t) * rz := by
  subst erz erx
  have hder : HasDerivAt (fun t ↦ p * cos (w1 * t) * sin (w0 * t)) _ t :=
    (((hasDerivAt_id' _).const_mul w1).cos.const_mul p).fun_mul ((hasDerivAt_id' _).const_mul w0).sin
  rw [hder.deriv]
  ring

end SpinInAResonantRotatingField
